import Mathlib

/-!
# High-frequency minimum capacitance of an MOS capacitor: dependence on insulator thickness and doping

An n-type substrate (fully ionised donor density N, intrinsic density nᵢ ≪ N, permittivity g) lies under an insulator (thickness d, permittivity ε_ox). Assume Boltzmann statistics, the depletion approximation, and an interfacial sheet of inversion holes too slow to follow the ac signal.

With elementary charge q, a = qN and depletion width w, the depletion charge per area is a·w and the band bending, in volts, is a·w²/(2g). Pinning the dc bending at 2(kT/q)·v, where v = ln(N/nᵢ), gives the maximum width w = 2Lᵢ√(v·exp(−v)), with Lᵢ = √(g·kT/(q²nᵢ)).

Per area, the insulator capacitance is C_ox = ε_ox/d and the minimum capacitance is C_min = g/(x + w), where x = g·d/ε_ox is the insulator's semiconductor-equivalent thickness. Thus C_min/C_ox = x/(x + w). Below, log is the natural logarithm.
-/

open Real

namespace HighFrequencyMinimumCapacitanceOfAn

/-- The derivative of the band bending a·w²/(2g) with respect to the depletion width w, divided by that of the depletion charge a·w, equals w/g. This ratio is the inverse capacitance per area of the depletion layer. -/
theorem inverse_depletion_capacitance_eq_width_div_permittivity (w a g : ℝ) (hw : 0 < w) (ha : 0 < a) (hg : 0 < g) (hne : deriv (fun w ↦ a * w) w ≠ 0) :
    deriv (fun w ↦ a * w ^ 2 / (2 * g)) w / deriv (fun w ↦ a * w) w = w / g := by
  have hder1 : HasDerivAt (fun w ↦ a * w ^ 2 / (2 * g)) _ w :=
    (((hasDerivAt_id' _).fun_pow 2).const_mul a).div_const (2 * g)
  have hder2 : HasDerivAt (fun w ↦ a * w) _ w :=
    (hasDerivAt_id' _).const_mul a
  rw [hder1.deriv, hder2.deriv]
  field_simp
  ring

/-- At fixed depletion width w, x times the x-derivative of −log(x + w), which is ln C_min up to a constant, equals −x/(x + w). So the local exponent of C_min in the equivalent insulator thickness x is −C_min/C_ox. -/
theorem min_capacitance_exponent_in_insulator_thickness (x w : ℝ) (hx : 0 < x) (hw : 0 < w) :
    deriv (fun x ↦ -log (x + w)) x * x = (-x) / (x + w) := by
  have hder : HasDerivAt (fun x ↦ -log (x + w)) _ x :=
    (((hasDerivAt_id' _).add_const w).log (by positivity)).fun_neg
  rw [hder.deriv]
  ring

/-- For v > 0, the derivative of log(v·exp(−v))/2, which is ln(w/(2Lᵢ)) at maximum depletion, with respect to v = ln(N/nᵢ) equals −(1 − 1/v)/2. This is the local exponent of the maximum depletion width in the doping N at fixed nᵢ and Lᵢ. -/
theorem max_depletion_width_exponent_in_doping (v : ℝ) (hv : 0 < v) :
    deriv (fun v ↦ log (v * exp (-v)) / 2) v = (-(1 - 1 / v)) / 2 := by
  have hder : HasDerivAt (fun v ↦ log (v * exp (-v)) / 2) _ v :=
    (((hasDerivAt_id' _).fun_mul (hasDerivAt_id' _).fun_neg.exp).log (by positivity)).div_const 2
  rw [hder.deriv]
  field_simp
  ring

end HighFrequencyMinimumCapacitanceOfAn
